import Mathlib

/-!
# Output flux and twin-beam noise product of an optical parametric oscillator

A resonant optical parametric oscillator converts pump photons into signal–idler pairs with coupling constant gg. The pump amplitude decays at rate g0; signal and idler amplitudes each decay at rate gam = gc + gl (output coupler plus internal loss). The threshold pump input amplitude, a square root of photon flux, is bth, and sg is the pump input amplitude divided by bth. Above threshold (sg > 1), signal and idler each hold nss photons.

With Markovian damping and vacuum signal and idler inputs, linearisation gives the detected spectra, in shot-noise units, of the intensity difference, 1 − et/(1 + u²), and the phase-quadrature difference, 1 + et/u². Here et is detector efficiency times escape efficiency gc/gam, and u = Ω/(2·gam), with Ω the angular analysis frequency. The expressions for bth, nss and both spectra are taken as given.
-/

open Real

namespace OutputFluxAndTwinBeamNoise

/-- With the stationary photon number nss = 2·bth²·(sg − 1)/gam, the output photon flux 2·gc·nss of each beam equals 4·(gc/gam)·bth²·(sg − 1). -/
theorem output_flux_in_terms_of_pump_parameter (gg g0 gc gl sg gam bth nss : ℝ) (hgg : 0 < gg) (hg0 : 0 < g0) (hgc : 0 < gc)
    (hgl : 0 < gl) (hsg : 0 < sg) (egam : gam = gc + gl) (ebth : bth = gam * √(g0 / 2) / gg)
    (enss : nss = 2 * bth ^ 2 * (sg - 1) / gam) :
    2 * gc * nss = 4 * (gc / gam) * bth ^ 2 * (sg - 1) := by
  subst enss ebth egam
  ring

/-- For positive et and u, the intensity-difference spectrum 1 − et/(1 + u²) times the phase-quadrature difference spectrum 1 + et/u² equals 1 + et·(1 − et)/(u²·(1 + u²)). -/
theorem product_of_intensity_and_phase_difference_spectra (et u : ℝ) (het : 0 < et) (hu : 0 < u) :
    (1 - et / (1 + u ^ 2)) * (1 + et / u ^ 2) = 1 + et * (1 - et) / (u ^ 2 * (1 + u ^ 2)) := by
  field_simp
  ring

end OutputFluxAndTwinBeamNoise
